import Mathlib

/-!
# Charge transfer in a stretched two-electron bond and the pole of the TDDFT kernel

A two-electron singlet bond between different atoms A and B, such as NaH, is stretched to length L (atomic units). The normalized atomic densities are modelled as proportional to exp(−2·ka·r) and exp(−2·kb·r), with r the distance from the respective nucleus; kh is the harmonic mean of ka and kb.

The TDDFT response at frequency om is truncated to the HOMO–LUMO transition, with Kohn–Sham gap ws and orbital product q, and must reproduce two charge-transfer energies o1 and o2. These have positive spectral weights w1 and w2, with sum Wt. Xs and Xt are the coefficients of q(r)q(r′) in the Kohn–Sham and interacting response functions. Kq = (q|f_Hxc|q) is the matrix element of the Hartree-exchange-correlation kernel. pp is the squared frequency at which Xt vanishes and the kernel has its pole; the pole term of Kq is Ds/(4·ws·Wt·(om² − pp)).
-/

open Real

namespace ChargeTransferInAStretchedTwo

/-- For a plane normal to the bond at distance d = kb·L/(ka + kb) from A, the expressions ½(1 + ka·d)·exp(−2·ka·d) and ½(1 + kb·(L − d))·exp(−2·kb·(L − d)) for the weights of the two atomic densities beyond the plane add up to (1 + kh·L/2)·exp(−kh·L). -/
theorem sum_of_density_tails_beyond_dividing_plane (L ka kb kh : ℝ) (hL : 0 < L) (hka : 0 < ka) (hkb : 0 < kb)
    (ekh : kh = 2 * ka * kb / (ka + kb)) :
    (1 + ka * (kb * L / (ka + kb))) * exp ((-2) * ka * (kb * L / (ka + kb))) / 2 + (1 + kb * (L - kb * L / (ka + kb))) * exp ((-2) * kb * (L - kb * L / (ka + kb))) / 2 = (1 + kh * L / 2) * exp ((-kh) * L) := by
  subst ekh
  field_simp
  ring

/-- With the Kohn–Sham response Xs = 2·(1/(om − ws) − 1/(om + ws)) and positive Kq, the solution Xs/(1 − Xs·Kq) of the Dyson equation equals 4·ws/(om² − ws² − 4·ws·Kq), wherever the denominators are nonzero. -/
theorem single_transition_dyson_response_closed_form (ws om Kq Xs : ℝ) (hws : 0 < ws) (hom : 0 < om) (hKq : 0 < Kq) (hne : om - ws ≠ 0)
    (hne1 : 1 - Xs * Kq ≠ 0) (hne2 : om ^ 2 - ws ^ 2 - 4 * ws * Kq ≠ 0)
    (eXs : Xs = 2 * (1 / (om - ws) - 1 / (om + ws))) :
    Xs / (1 - Xs * Kq) = 4 * ws / (om ^ 2 - ws ^ 2 - 4 * ws * Kq) := by
  subst eXs
  field_simp
  ring

/-- Away from its poles, the response Xt = 4·ws·(w1/(om² − o1²) + w2/(om² − o2²)) is a single fraction with numerator 4·ws·Wt·(om² − pp) and denominator (om² − o1²)(om² − o2²), where pp = (w1·o2² + w2·o1²)/Wt. -/
theorem two_pole_response_factorization (ws om o1 o2 w1 w2 Wt Xt pp : ℝ) (hws : 0 < ws) (hom : 0 < om) (ho1 : 0 < o1)
    (ho2 : 0 < o2) (hw1 : 0 < w1) (hw2 : 0 < w2) (hne : om ^ 2 - o1 ^ 2 ≠ 0)
    (hne1 : om ^ 2 - o2 ^ 2 ≠ 0) (hne2 : (om ^ 2 - o1 ^ 2) * (om ^ 2 - o2 ^ 2) ≠ 0)
    (eWt : Wt = w1 + w2)
    (eXt : Xt = 4 * ws * (w1 / (om ^ 2 - o1 ^ 2) + w2 / (om ^ 2 - o2 ^ 2)))
    (epp : pp = (w1 * o2 ^ 2 + w2 * o1 ^ 2) / Wt) :
    Xt = 4 * ws * Wt * (om ^ 2 - pp) / ((om ^ 2 - o1 ^ 2) * (om ^ 2 - o2 ^ 2)) := by
  subst epp eXt eWt
  field_simp
  ring

/-- With pp = (w1·o2² + w2·o1²)/Wt, the coefficient Ds = (pp − o1²)(o2² − pp) in the kernel's pole term equals w1·w2·(o2² − o1²)²/Wt². -/
theorem kernel_pole_coefficient_in_terms_of_weights (o1 o2 w1 w2 Wt pp Ds : ℝ) (ho1 : 0 < o1) (ho2 : 0 < o2) (hw1 : 0 < w1) (hw2 : 0 < w2)
    (eWt : Wt = w1 + w2) (epp : pp = (w1 * o2 ^ 2 + w2 * o1 ^ 2) / Wt)
    (eDs : Ds = (pp - o1 ^ 2) * (o2 ^ 2 - pp)) :
    Ds = w1 * w2 * (o2 ^ 2 - o1 ^ 2) ^ 2 / Wt ^ 2 := by
  subst eDs epp eWt
  field_simp
  ring

/-- For spectral weights in the ratio o1 : o2, the weighted average that gives the squared pole frequency, (o1·o2² + o2·o1²)/(o1 + o2), equals the product o1·o2 of the two charge-transfer energies. -/
theorem squared_pole_frequency_for_weights_proportional_to_energies (o1 o2 : ℝ) (ho1 : 0 < o1) (ho2 : 0 < o2) :
    (o1 * o2 ^ 2 + o2 * o1 ^ 2) / (o1 + o2) = o1 * o2 := by
  field_simp
  ring

end ChargeTransferInAStretchedTwo
